import Mathlib

/-!
# Interlayer growth and flat-band voltage roll-off from oxygen transfer

Neutral oxygen atoms from a high-permittivity oxide diffuse through an SiO₂ interlayer and oxidise the silicon beneath. Their concentration is fixed at the upper face of the interlayer and zero at the silicon, and the profile is quasi-steady. After the time tau, an interlayer of starting thickness xi has the thickness √(xi² + Bs·tau). Here Bs is the oxygen diffusivity times the fixed concentration, divided by the number of SiO₂ formula units per volume.

The doubly charged vacancies left in the oxide, at a fixed distance from the gate, lower the flat-band voltage in proportion to the added thickness. For a thick interlayer this fall tends to a limiting law proportional to Bs·tau/xi. With s = √(1 + Bs·tau/xi²), the ratio of the full fall to the limiting law is 2/(1 + s).
-/

open Real

namespace InterlayerGrowthAndFlatBandVoltage

/-- The time derivative of the interlayer thickness √(xi² + Bs·tau) is Bs divided by twice that thickness. -/
theorem interlayer_growth_rate (xi tau Bs : ℝ) (hxi : 0 < xi) (htau : 0 < tau) (hBs : 0 < Bs) :
    deriv (fun tau ↦ √(xi ^ 2 + Bs * tau)) tau = Bs / (2 * √(xi ^ 2 + Bs * tau)) := by
  have hder : HasDerivAt (fun tau ↦ √(xi ^ 2 + Bs * tau)) _ tau :=
    (((hasDerivAt_id' _).const_mul Bs).const_add (xi ^ 2)).sqrt (by positivity)
  rw [hder.deriv]
  ring

/-- The ratio 2/(1 + s) of the full voltage fall to the limiting law, minus the estimate 1 − (s² − 1)/4, equals (s − 1)²(s + 3)/(4(s + 1)). -/
theorem voltage_fall_ratio_sub_linear_estimate (s : ℝ) (hs : 0 < s) :
    2 / (1 + s) - (1 - (s ^ 2 - 1) / 4) = (s - 1) ^ 2 * (s + 3) / (4 * (s + 1)) := by
  field_simp
  ring

end InterlayerGrowthAndFlatBandVoltage
